import Mathlib

/-!
# Mean time per electron for two oxide traps in series

Electrons cross a gate oxide through two traps, each holding at most one electron. With constant positive rates and no back-flow, an electron enters empty trap 1 (rate a), hops to empty trap 2 (rate b) and exits to the anode (rate c). Without repulsion, entry and exit ignore the other trap's occupancy. With repulsion, entry while trap 2 is filled has rate a′, and exit from the doubly occupied state has rate cp.

Normalising the stationary probabilities of the master equation gives the mean time per electron (elementary charge divided by current) as 1/b + (1+c/a+a′/cp)/(a′+c). The theorems take this expression as given and rearrange its special cases. Without repulsion (a′=a, cp=c) the time is tau = 1/a+1/b+1/c−1/(a+c). For the blocked path (a′=0) it is tauB = 1/a+1/b+1/c.
-/

open Real

namespace MeanTimePerElectronForTwo

/-- Without repulsion, the expression 1/b + (1 + c/a + a/c)/(a + c) from normalising the stationary probabilities equals tau = 1/a + 1/b + 1/c − 1/(a + c). -/
theorem normalisation_sum_eq_time_per_electron (a b c tau : ℝ) (ha : 0 < a) (hb : 0 < b) (hc : 0 < c)
    (etau : tau = 1 / a + 1 / b + 1 / c - 1 / (a + c)) :
    1 / b + (1 + c / a + a / c) / (a + c) = tau := by
  subst etau
  field_simp
  ring

/-- The form 1/b + (a² + ac + c²)/(ac(a + c)), with the entry and exit terms over a common denominator, equals the time per electron tau without repulsion. -/
theorem common_denominator_form_eq_time_per_electron (a b c tau : ℝ) (ha : 0 < a) (hb : 0 < b) (hc : 0 < c)
    (etau : tau = 1 / a + 1 / b + 1 / c - 1 / (a + c)) :
    1 / b + (a ^ 2 + a * c + c ^ 2) / (a * c * (a + c)) = tau := by
  subst etau
  field_simp
  ring

/-- When the entry rate a′ with trap 2 filled is zero, the expression for the time per electron with repulsion equals tauB = 1/a + 1/b + 1/c, for any positive exit rate cp from the doubly occupied state. -/
theorem repulsion_formula_reduces_to_blocked_time (a b c cp tauB : ℝ) (ha : 0 < a) (hb : 0 < b) (hc : 0 < c) (hcp : 0 < cp)
    (hne : 0 + c ≠ 0) (etauB : tauB = 1 / a + 1 / b + 1 / c) :
    1 / b + (1 + c / a + 0 / cp) / (0 + c) = tauB := by
  subst etauB
  field_simp
  ring

/-- Without repulsion, the time per electron tau is the sum of the mean hop time 1/b, the mean exit time 1/c and the extra term c/(a(a + c)). -/
theorem time_per_electron_eq_hop_plus_exit_plus_entry_term (a b c tau : ℝ) (ha : 0 < a) (hb : 0 < b) (hc : 0 < c)
    (etau : tau = 1 / a + 1 / b + 1 / c - 1 / (a + c)) :
    1 / b + 1 / c + c / (a * (a + c)) = tau := by
  subst etau
  field_simp
  ring

end MeanTimePerElectronForTwo
